import Mathlib

/-!
# Slope of the Wilson–Frenkel growth velocity

A crystal grows from its melt at a rough planar interface of temperature T. Tₘ is the melting temperature and ΔT = Tₘ − T the undercooling. The premises are local equilibrium, equal heat capacities of both phases, a constant fraction of active sites, independent attachment and detachment obeying detailed balance, and Arrhenius attachment. They give the Wilson–Frenkel velocity V, taken here as given:

V/Vₘ = exp(−qs·u/(1 − u))·[1 − exp(−ls·u/(1 − u))].

Here u = ΔT/Tₘ is the reduced undercooling, and Vₘ is the velocity that attachment alone would give at Tₘ. The constants are qs = Q/(kTₘ) and ls = L/(kTₘ), where Q > 0 is the activation enthalpy of attachment measured from the liquid, L > 0 the latent heat per atom and k Boltzmann's constant. Further, w = ΔT/T, so u = w/(1 + w). Derivatives are with respect to u.
-/

open Real

namespace SlopeOfTheWilsonFrenkelGrowth

/-- At the melting point, u = 0, the derivative of V/Vₘ with respect to u equals the reduced latent heat ls, whatever the positive reduced activation enthalpy qs. -/
theorem reduced_velocity_slope_at_melting_point (qs ls : ℝ) (hqs : 0 < qs) (hls : 0 < ls) :
    deriv (fun u ↦ exp ((-qs) * u / (1 - u)) * (1 - exp ((-ls) * u / (1 - u)))) 0 = ls := by
  have hder : HasDerivAt (fun u ↦ exp ((-qs) * u / (1 - u)) * (1 - exp ((-ls) * u / (1 - u)))) _ 0 :=
    (((hasDerivAt_id' _).const_mul (-qs)).fun_div ((hasDerivAt_id' _).const_sub 1) (by positivity)).exp.fun_mul ((((hasDerivAt_id' _).const_mul (-ls)).fun_div ((hasDerivAt_id' _).const_sub 1) (by positivity)).exp.const_sub 1)
  rw [hder.deriv]
  norm_num

/-- For an undercooled interface, w > 0, the derivative of V/Vₘ with respect to u at u = w/(1 + w) equals (1 + w)²·exp(−qs·w)·[(qs + ls)·exp(−ls·w) − qs]. -/
theorem reduced_velocity_slope_below_melting_point (qs ls w : ℝ) (hqs : 0 < qs) (hls : 0 < ls) (hw : 0 < w) (hne : 1 - w / (1 + w) ≠ 0) :
    deriv (fun u ↦ exp ((-qs) * u / (1 - u)) * (1 - exp ((-ls) * u / (1 - u)))) (w / (1 + w)) = (1 + w) ^ 2 * exp ((-qs) * w) * ((qs + ls) * exp ((-ls) * w) - qs) := by
  have hder : HasDerivAt (fun u ↦ exp ((-qs) * u / (1 - u)) * (1 - exp ((-ls) * u / (1 - u)))) _ (w / (1 + w)) :=
    (((hasDerivAt_id' _).const_mul (-qs)).fun_div ((hasDerivAt_id' _).const_sub 1) (by positivity)).exp.fun_mul ((((hasDerivAt_id' _).const_mul (-ls)).fun_div ((hasDerivAt_id' _).const_sub 1) (by positivity)).exp.const_sub 1)
  rw [hder.deriv]
  field_simp
  ring

end SlopeOfTheWilsonFrenkelGrowth
